import Mathlib

/-!
# Time constant of a capacitive transimpedance pixel

A charge lands on the input of a linear, inverting transconductance stage with capacitive feedback. The capacitances are constant: Cin joins the input to ground, CL the output to ground, and Cf the input to the output. The stage draws from the output node a current equal to the transconductance gm times the input voltage, where voltages are deviations from reset. The conductance from the output to ground is go.

D = CL·(Cin + Cf) + Cin·Cf is a sum of products of capacitances. The time constant of the output is tau = D/(gm·Cf) without output conductance and tg = D/(gm·Cf + go·(Cin + Cf)) with it. These two expressions are premises here. The series combination of two capacitances is their product divided by their sum.
-/

open Real

namespace TimeConstantOfACapacitiveTransimpedance

/-- Without output conductance, the dimensionless time constant gm·tau/CL equals 1 + a + a/x, where a = Cin/CL and x = Cf/CL. -/
theorem dimensionless_time_constant (CL Cin Cf gm D tau : ℝ) (hCL : 0 < CL) (hCin : 0 < Cin) (hCf : 0 < Cf) (hgm : 0 < gm)
    (eD : D = CL * (Cin + Cf) + Cin * Cf) (etau : tau = D / (gm * Cf)) :
    gm * tau / CL = 1 + Cin / CL + Cin / CL / (Cf / CL) := by
  subst etau eD
  field_simp
  ring

/-- The time constant tau is Cin/gm times one plus the ratio of CL to the series combination of Cin and Cf. -/
theorem time_constant_factored_by_small_load_term (CL Cin Cf gm D tau : ℝ) (hCL : 0 < CL) (hCin : 0 < Cin) (hCf : 0 < Cf) (hgm : 0 < gm)
    (eD : D = CL * (Cin + Cf) + Cin * Cf) (etau : tau = D / (gm * Cf)) :
    tau = Cin / gm * (1 + CL * (Cin + Cf) / (Cin * Cf)) := by
  subst etau eD
  field_simp
  ring

/-- The time constant tau is CL·(Cin + Cf)/(gm·Cf) times one plus the ratio of the series combination of Cin and Cf to CL. -/
theorem time_constant_factored_by_large_load_term (CL Cin Cf gm D tau : ℝ) (hCL : 0 < CL) (hCin : 0 < Cin) (hCf : 0 < Cf) (hgm : 0 < gm)
    (eD : D = CL * (Cin + Cf) + Cin * Cf) (etau : tau = D / (gm * Cf)) :
    tau = CL * (Cin + Cf) / (gm * Cf) * (1 + Cin * Cf / ((Cin + Cf) * CL)) := by
  subst etau eD
  field_simp

/-- The time constant tau is CL/gm times one plus the ratio of Cin to the series combination of CL and Cf. -/
theorem time_constant_factored_by_small_input_term (CL Cin Cf gm D tau : ℝ) (hCL : 0 < CL) (hCin : 0 < Cin) (hCf : 0 < Cf) (hgm : 0 < gm)
    (eD : D = CL * (Cin + Cf) + Cin * Cf) (etau : tau = D / (gm * Cf)) :
    tau = CL / gm * (1 + Cin * (CL + Cf) / (CL * Cf)) := by
  subst etau eD
  field_simp
  ring

/-- The time constant tau is Cin·(CL + Cf)/(gm·Cf) times one plus the ratio of the series combination of CL and Cf to Cin. -/
theorem time_constant_factored_by_large_input_term (CL Cin Cf gm D tau : ℝ) (hCL : 0 < CL) (hCin : 0 < Cin) (hCf : 0 < Cf) (hgm : 0 < gm)
    (eD : D = CL * (Cin + Cf) + Cin * Cf) (etau : tau = D / (gm * Cf)) :
    tau = Cin * (CL + Cf) / (gm * Cf) * (1 + CL * Cf / ((CL + Cf) * Cin)) := by
  subst etau eD
  field_simp
  ring

/-- The time constant tg with output conductance is tau divided by 1 + g/gm, where g = go·(1 + Cin/Cf). -/
theorem time_constant_with_output_conductance (CL Cin Cf gm go D tau tg : ℝ) (hCL : 0 < CL) (hCin : 0 < Cin) (hCf : 0 < Cf)
    (hgm : 0 < gm) (hgo : 0 < go) (eD : D = CL * (Cin + Cf) + Cin * Cf)
    (etau : tau = D / (gm * Cf)) (etg : tg = D / (gm * Cf + go * (Cin + Cf))) :
    tg = tau / (1 + go * (1 + Cin / Cf) / gm) := by
  subst etg etau eD
  field_simp
  ring

/-- With output conductance, the derivative of the time constant with respect to gm at gm = 0 is −D/(go·(Cin + Cf)) divided by go·(1 + Cin/Cf). -/
theorem deriv_time_constant_at_zero_transconductance (CL Cin Cf go D : ℝ) (hCL : 0 < CL) (hCin : 0 < Cin) (hCf : 0 < Cf) (hgo : 0 < go)
    (hne : 0 * Cf + go * (Cin + Cf) ≠ 0) (eD : D = CL * (Cin + Cf) + Cin * Cf) :
    deriv (fun gm ↦ (CL * (Cin + Cf) + Cin * Cf) / (gm * Cf + go * (Cin + Cf))) 0 = (-D) / (go * (Cin + Cf)) / (go * (1 + Cin / Cf)) := by
  subst eD
  have hder : HasDerivAt (fun gm ↦ (CL * (Cin + Cf) + Cin * Cf) / (gm * Cf + go * (Cin + Cf))) _ 0 :=
    (hasDerivAt_const _ (CL * (Cin + Cf) + Cin * Cf)).fun_div (((hasDerivAt_id' _).mul_const Cf).add_const (go * (Cin + Cf))) (by positivity)
  rw [hder.deriv]
  field_simp
  ring

/-- The local exponent of tau in Cf, that is Cf/tau times the derivative of tau with respect to Cf, equals −C/(C + Cf), where C is the series combination of CL and Cin. -/
theorem local_exponent_in_feedback_capacitance (CL Cin Cf gm D tau : ℝ) (hCL : 0 < CL) (hCin : 0 < Cin) (hCf : 0 < Cf) (hgm : 0 < gm)
    (eD : D = CL * (Cin + Cf) + Cin * Cf) (etau : tau = D / (gm * Cf)) :
    Cf * deriv (fun Cf ↦ (CL * (Cin + Cf) + Cin * Cf) / (gm * Cf)) Cf / tau = (-(CL * Cin / (CL + Cin))) / (CL * Cin / (CL + Cin) + Cf) := by
  subst etau eD
  have hder : HasDerivAt (fun Cf ↦ (CL * (Cin + Cf) + Cin * Cf) / (gm * Cf)) _ Cf :=
    ((((hasDerivAt_id' _).const_add Cin).const_mul CL).fun_add ((hasDerivAt_id' _).const_mul Cin)).fun_div ((hasDerivAt_id' _).const_mul gm) (by positivity)
  rw [hder.deriv]
  field_simp
  ring

end TimeConstantOfACapacitiveTransimpedance
